import Mathlib

/-!
# Apparent reaction order of silica etching in unbuffered HF

Silica etches in unbuffered aqueous HF at a rate proportional to [HF₂⁻]. The solution is ideal, neutral and at equilibrium, with only HF, H⁺, F⁻ and HF₂⁻ as solutes. Here cs = [HF] is the free HF concentration, fS = [F⁻], bS = [HF₂⁻], and CS is the total HF concentration. The constants are Kas = [H⁺][F⁻]/[HF] and K2s = [HF₂⁻]/([HF][F⁻]). The expressions for fS and the order nS = d ln(rate)/d ln cs are taken as given. Both pS and ps denote the HF₂⁻ fraction of the anions; u is a proton concentration held fixed for comparison. Derivatives multiplied by cs are derivatives with respect to ln cs. In the grand canonical description, zs is the HF fugacity, vs is volume times Avogadro's constant, and vs·q0, vs·qH, vs·qF, vs·qB are the single-particle partition functions of HF, H⁺, F⁻, HF₂⁻.
-/

open Real

namespace ApparentReactionOrderOfSilicaEtching

/-- With bS = K2s·cs·fS, the total HF concentration cs + fS + 2·bS equals cs + (1 + 2·K2s·cs)·fS. -/
theorem total_hf_from_free_hf_and_fluoride (cs Kas K2s fS bS CS : ℝ) (hcs : 0 < cs) (hKas : 0 < Kas) (hK2s : 0 < K2s)
    (efS : fS = √(Kas * cs / (1 + K2s * cs))) (ebS : bS = K2s * cs * fS)
    (eCS : CS = cs + fS + 2 * bS) :
    CS = cs + (1 + 2 * K2s * cs) * fS := by
  subst eCS ebS efS
  ring

/-- The order in free HF, nS = 1 + 1/(2(1 + K2s·cs)), equals (3 − pS)/2, where pS = K2s·cs/(1 + K2s·cs) is the HF₂⁻ fraction of the anions. -/
theorem order_in_terms_of_bifluoride_fraction (cs K2s nS pS : ℝ) (hcs : 0 < cs) (hK2s : 0 < K2s)
    (enS : nS = 1 + 1 / (2 * (1 + K2s * cs))) (epS : pS = K2s * cs / (1 + K2s * cs)) :
    nS = (3 - pS) / 2 := by
  subst epS enS
  field_simp
  ring

/-- The derivative of the order 1 + 1/(2(1 + K2s·cs)) with respect to ln cs is −K2s·cs/(2(1 + K2s·cs)²). -/
theorem slope_of_order_in_log_free_hf (cs K2s : ℝ) (hcs : 0 < cs) (hK2s : 0 < K2s) :
    cs * deriv (fun cs ↦ 1 + 1 / (2 * (1 + K2s * cs))) cs = (-K2s) * cs / (2 * (1 + K2s * cs) ^ 2) := by
  have hder : HasDerivAt (fun cs ↦ 1 + 1 / (2 * (1 + K2s * cs))) _ cs :=
    ((hasDerivAt_const _ 1).fun_div ((((hasDerivAt_id' _).const_mul K2s).const_add 1).const_mul 2) (by positivity)).const_add 1
  rw [hder.deriv]
  field_simp
  ring

/-- The derivative of the total HF concentration with respect to ln cs is cs + (nS − 1)·fS + 2·nS·bS. -/
theorem total_hf_slope_as_sum_over_species (cs Kas K2s fS bS nS : ℝ) (hcs : 0 < cs) (hKas : 0 < Kas) (hK2s : 0 < K2s)
    (efS : fS = √(Kas * cs / (1 + K2s * cs))) (ebS : bS = K2s * cs * fS)
    (enS : nS = 1 + 1 / (2 * (1 + K2s * cs))) :
    cs * deriv (fun cs ↦ cs + √(Kas * cs / (1 + K2s * cs)) + 2 * (K2s * cs * √(Kas * cs / (1 + K2s * cs)))) cs = cs + (nS - 1) * fS + 2 * nS * bS := by
  subst enS ebS efS
  have hder : HasDerivAt (fun cs ↦ cs + √(Kas * cs / (1 + K2s * cs)) + 2 * (K2s * cs * √(Kas * cs / (1 + K2s * cs)))) _ cs :=
    ((hasDerivAt_id' _).fun_add ((((hasDerivAt_id' _).const_mul Kas).fun_div (((hasDerivAt_id' _).const_mul K2s).const_add 1) (by positivity)).sqrt (by positivity))).fun_add ((((hasDerivAt_id' _).const_mul K2s).fun_mul ((((hasDerivAt_id' _).const_mul Kas).fun_div (((hasDerivAt_id' _).const_mul K2s).const_add 1) (by positivity)).sqrt (by positivity))).const_mul 2)
  rw [hder.deriv]
  grind

/-- The derivative of the total HF concentration with respect to ln cs also equals CS − (nS − 1)·fS. -/
theorem total_hf_slope_eq_total_minus_fluoride_term (cs Kas K2s fS bS CS nS : ℝ) (hcs : 0 < cs) (hKas : 0 < Kas) (hK2s : 0 < K2s)
    (efS : fS = √(Kas * cs / (1 + K2s * cs))) (ebS : bS = K2s * cs * fS)
    (eCS : CS = cs + fS + 2 * bS) (enS : nS = 1 + 1 / (2 * (1 + K2s * cs))) :
    cs * deriv (fun cs ↦ cs + √(Kas * cs / (1 + K2s * cs)) + 2 * (K2s * cs * √(Kas * cs / (1 + K2s * cs)))) cs = CS - (nS - 1) * fS := by
  subst enS eCS ebS efS
  have hder : HasDerivAt (fun cs ↦ cs + √(Kas * cs / (1 + K2s * cs)) + 2 * (K2s * cs * √(Kas * cs / (1 + K2s * cs)))) _ cs :=
    ((hasDerivAt_id' _).fun_add ((((hasDerivAt_id' _).const_mul Kas).fun_div (((hasDerivAt_id' _).const_mul K2s).const_add 1) (by positivity)).sqrt (by positivity))).fun_add ((((hasDerivAt_id' _).const_mul K2s).fun_mul ((((hasDerivAt_id' _).const_mul Kas).fun_div (((hasDerivAt_id' _).const_mul K2s).const_add 1) (by positivity)).sqrt (by positivity))).const_mul 2)
  rw [hder.deriv]
  grind

/-- For the neutral configuration of three H⁺, one F⁻ and two HF₂⁻, the ionic grand canonical weight without its factorials equals (vs²·Kas·cs)³·(K2s·cs)², where Kas, K2s and cs stand for qH·qF/q0, qB/(q0·qF) and q0·zs. -/
theorem weight_of_six_ion_configuration_regrouped (vs zs qH qF q0 qB : ℝ) (hvs : 0 < vs) (hzs : 0 < zs) (hqH : 0 < qH) (hqF : 0 < qF)
    (hq0 : 0 < q0) (hqB : 0 < qB) :
    zs ^ 5 * (vs * qH) ^ 3 * (vs * qF) * (vs * qB) ^ 2 = (vs ^ 2 * (qH * qF / q0) * (q0 * zs)) ^ 3 * (qB / (q0 * qF) * (q0 * zs)) ^ 2 := by
  field_simp

/-- The fluctuation expression for the order, 1 − ps + (1 + ps) times the variance-to-mean ratio of the proton number, equals (3 − ps)/2 when that ratio is set to 1/2. -/
theorem order_when_proton_variance_is_half_the_mean (ps : ℝ) (hps : 0 < ps) :
    1 - ps + (1 + ps) / 2 = (3 - ps) / 2 := by
  ring

/-- The expression (1 + ps)²/2 + ps·(1 − ps), the coefficient of [H⁺] in the bulk variance of the total number of HF units divided by vs, equals 1 + ps − (1 − ps)²/2. -/
theorem ionic_coefficient_of_hf_number_variance_rearranged (ps : ℝ) (hps : 0 < ps) :
    (1 + ps) ^ 2 / 2 + ps * (1 - ps) = 1 + ps - (1 - ps) ^ 2 / 2 := by
  ring

/-- If the proton concentration is held at u, the logarithm of the HF₂⁻ concentration Kas·K2s·cs²/u has derivative 2 with respect to ln cs. -/
theorem order_two_at_fixed_proton_concentration (cs Kas K2s u : ℝ) (hcs : 0 < cs) (hKas : 0 < Kas) (hK2s : 0 < K2s) (hu : 0 < u) :
    cs * deriv (fun cs ↦ log (Kas * K2s * cs ^ 2 / u)) cs = 2 := by
  have hder : HasDerivAt (fun cs ↦ log (Kas * K2s * cs ^ 2 / u)) _ cs :=
    ((((hasDerivAt_id' _).fun_pow 2).const_mul (Kas * K2s)).div_const u).log (by positivity)
  rw [hder.deriv]
  field_simp
  ring

end ApparentReactionOrderOfSilicaEtching
